import Mathlib

/-!
# Amorphous overlayer on a silicon film that crystallises during deposition

Amorphous silicon is deposited on a substrate at a constant rate r. Time is counted from the start of deposition, so the film has thickness r·w at time w and reaches thickness d at time d/r. After a delay tau, a flat crystalline front starts at the substrate and climbs at constant speed v while amorphous silicon lies above it. No crystals start elsewhere, and crystallisation leaves the thickness unchanged.

A "free" front, one that never waits for material, has height v·(w − tau) for w ≥ tau. Until the front reaches the surface, the amorphous overlayer has thickness r·w − v·(w − tau). If v > r, the front reaches the surface at the catch-up time v·tau/(v − r). The real front then follows the surface, while the free front overshoots it. The theorems are algebraic identities between these expressions, with all symbols positive.
-/

open Real

namespace AmorphousOverlayerOnASiliconFilm

/-- The film thickness minus the free front height at time w equals r·tau, the thickness deposited when the front starts, plus (r − v) times the time w − tau since that start. -/
theorem overlayer_eq_initial_thickness_plus_linear_change (r v tau w : ℝ) (hr : 0 < r) (hv : 0 < v) (htau : 0 < tau) (hw : 0 < w) :
    r * w - v * (w - tau) = r * tau + (r - v) * (w - tau) := by
  ring

/-- For v ≠ r, the free front height at time d/r minus the film thickness d equals (v − r) times the difference d/r − v·tau/(v − r). When v > r and the catch-up comes before d/r, this is the overshoot of the free front, written as the speed difference times the time since catch-up. -/
theorem free_front_overshoot_eq_speed_difference_mul_time_since_catch_up (d r v tau : ℝ) (hd : 0 < d) (hr : 0 < r) (hv : 0 < v) (htau : 0 < tau) (hne : v - r ≠ 0) :
    (v - r) * (d / r - v * tau / (v - r)) = v * (d / r - tau) - d := by
  field_simp
  ring

end AmorphousOverlayerOnASiliconFilm
